import Mathlib

/-!
# Reading a checksum from the current of a memory column

Resistive memory cells i = 1, …, n share a grounded column, and row i is driven at a voltage proportional to i. The checksum q of a word is the sum of the numbers of its closed cells; Mt is the sum of all cell numbers. For ohmic cells with one closed and one open conductance, q/Mt is the word's current above the all-open current, divided by the difference between the all-closed and all-open currents.

The measured currents are u for the word, u0 for all cells open and u1 for all closed. The true currents are larger by d, d0 and d1, all positive.

If cells differ, the closed-minus-open conductance of cell i is D·(1 + κᵢ), with D common to all cells. Kc is the sum of i·κᵢ over the word's closed cells and Ko that over its open cells, both taken positive.
-/

open Real

namespace ReadingAChecksumFromTheCurrent

/-- The checksum fraction from the true currents minus the fraction s from the measured ones equals (d − (1 − s)·d0 − s·d1) divided by the true difference between the all-closed and all-open currents. -/
theorem checksum_fraction_error_from_current_errors (u u0 u1 d d0 d1 : ℝ) (hu : 0 < u) (hu0 : 0 < u0) (hu1 : 0 < u1) (hd : 0 < d)
    (hd0 : 0 < d0) (hd1 : 0 < d1) (hne : u1 + d1 - u0 - d0 ≠ 0) (hne1 : u1 - u0 ≠ 0)
    (hne2 : u1 - u0 + d1 - d0 ≠ 0) :
    (u + d - u0 - d0) / (u1 + d1 - u0 - d0) - (u - u0) / (u1 - u0) = (d - (1 - (u - u0) / (u1 - u0)) * d0 - (u - u0) / (u1 - u0) * d1) / (u1 - u0 + d1 - d0) := by
  field_simp
  ring

/-- The checksum inferred from exact currents when the cells differ, Mt·(q + Kc)/(Mt + Kc + Ko), deviates from the true checksum q by ((Mt − q)·Kc − q·Ko)/(Mt + Kc + Ko). -/
theorem checksum_error_from_conductance_spread (q Kc Ko Mt : ℝ) (hq : 0 < q) (hKc : 0 < Kc) (hKo : 0 < Ko) (hMt : 0 < Mt) :
    Mt * (q + Kc) / (Mt + Kc + Ko) - q = ((Mt - q) * Kc - q * Ko) / (Mt + Kc + Ko) := by
  field_simp
  ring

end ReadingAChecksumFromTheCurrent
